import Mathlib

/-!
# Domain walls at the Pokrovsky–Talapov transition

An adsorbed layer contains non-crossing, fluctuating domain walls. Tt is k_BT, gam the wall stiffness, and −d an isolated wall's free energy per length. Point walls of density rho have free energy per area −d·rho + cc·rho³, with cc = π²Tt²/(6·gam) and minimum fmin for d > 0. For walls with minimum separation w, fw replaces cc·rho³.

On a cylinder of circumference L, Nw walls act as free fermions with kinetic energy t·k², where t = Tt²/(2·gam); vel is this energy's k-derivative at k = π·Nw/L, divided by Tt.

A bundle of M walls pinned at y=0 and y=ℓ has squared half-width A·y(ℓ−y)/ℓ. The coefficient of ln ℓ in its free energy is gam·M·A/8 macroscopically and Tt·M²/2 from random walks.

Coordinates xx, yy are centred on a dislocation and rescaled to make elasticity isotropic.
-/

open Real

namespace DomainWallsAtThePokrovskyTalapov

/-- For d > 0 and fmin = −2·√(2·gam)·d^(3/2)/(3π·Tt), d times the derivative of fmin with respect to d, divided by fmin, equals 2 − 1/2 = 3/2. -/
theorem d_times_free_energy_derivative_over_free_energy_eq_three_halves (Tt gam d fmin : ℝ) (hTt : 0 < Tt) (hgam : 0 < gam) (hd : 0 < d) (hne : fmin ≠ 0)
    (efmin : fmin = (-2) * √(2 * gam) * (√d) ^ 3 / (3 * π * Tt)) :
    d * deriv (fun d ↦ (-2) * √(2 * gam) * (√d) ^ 3 / (3 * π * Tt)) d / fmin = 2 - 1 / 2 := by
  subst efmin
  have hder : HasDerivAt (fun d ↦ (-2) * √(2 * gam) * (√d) ^ 3 / (3 * π * Tt)) _ d :=
    ((((hasDerivAt_id' _).sqrt (by positivity)).fun_pow 3).const_mul ((-2) * √(2 * gam))).div_const (3 * π * Tt)
  rw [hder.deriv]
  grind

/-- With vel taken at the Fermi wavenumber π·Nw/L, the finite-size energy scale 2π·vel·Tt/L equals 4π²·t·(Nw/L)/L, where Nw/L is the wall density. -/
theorem finite_size_energy_scale_in_terms_of_wall_density (Tt gam L Nw t vel : ℝ) (hTt : 0 < Tt) (hgam : 0 < gam) (hL : 0 < L) (hNw : 0 < Nw)
    (et : t = Tt ^ 2 / (2 * gam))
    (evel : vel = deriv (fun k ↦ Tt ^ 2 / (2 * gam) * k ^ 2) (π * Nw / L) / Tt) :
    2 * π * vel * Tt / L = 4 * π ^ 2 * t * (Nw / L) / L := by
  subst evel et
  have hder : HasDerivAt (fun k ↦ Tt ^ 2 / (2 * gam) * k ^ 2) _ (π * Nw / L) :=
    ((hasDerivAt_id' _).fun_pow 2).const_mul (Tt ^ 2 / (2 * gam))
  rw [hder.deriv]
  grind

/-- For the bundle amplitude A = 4·M·Tt/gam, the macroscopic coefficient gam·M·A/8 of ln ℓ equals the random-walk coefficient Tt·M²/2. -/
theorem bundle_amplitude_matches_log_coefficients (Tt gam M : ℝ) (hTt : 0 < Tt) (hgam : 0 < gam) (hM : 0 < M) :
    gam * M * (4 * M * Tt / gam) / 8 = Tt * M ^ 2 / 2 := by
  field_simp
  ring

/-- For the bundle amplitude A = 4·M·Tt/gam, the expression π²·gam·A²/(96·M²) equals the coefficient cc = π²Tt²/(6·gam) of the cubic term in the free energy. -/
theorem cubic_coefficient_from_bundle_amplitude (Tt gam M cc : ℝ) (hTt : 0 < Tt) (hgam : 0 < gam) (hM : 0 < M)
    (ecc : cc = π ^ 2 * Tt ^ 2 / (6 * gam)) :
    π ^ 2 * gam * (4 * M * Tt / gam) ^ 2 / (96 * M ^ 2) = cc := by
  subst ecc
  field_simp
  ring

/-- For xx > 0 and yy > 0, the displacement arctan(yy/xx)/(2π) around a dislocation, per unit Burgers vector, has squared gradient 1/(4π²(xx² + yy²)). -/
theorem squared_gradient_of_unit_dislocation_displacement (xx yy : ℝ) (hxx : 0 < xx) (hyy : 0 < yy) :
    (deriv (fun xx ↦ arctan (yy / xx) / (2 * π)) xx) ^ 2 + (deriv (fun yy ↦ arctan (yy / xx) / (2 * π)) yy) ^ 2 = 1 / (4 * π ^ 2 * (xx ^ 2 + yy ^ 2)) := by
  have hder1 : HasDerivAt (fun xx ↦ arctan (yy / xx) / (2 * π)) _ xx :=
    ((hasDerivAt_const _ yy).fun_div (hasDerivAt_id' _) (by positivity)).arctan.div_const (2 * π)
  have hder2 : HasDerivAt (fun yy ↦ arctan (yy / xx) / (2 * π)) _ yy :=
    ((hasDerivAt_id' _).div_const xx).arctan.div_const (2 * π)
  rw [hder1.deriv, hder2.deriv]
  field_simp
  ring

/-- For 1 − w·rho ≠ 0, the cubic point-wall term evaluated at density rho/(1 − w·rho) and multiplied by the area fraction 1 − w·rho equals fw = cc·rho³/(1 − w·rho)². -/
theorem finite_width_term_eq_rescaled_point_wall_term (Tt gam rho w cc fw : ℝ) (hTt : 0 < Tt) (hgam : 0 < gam) (hrho : 0 < rho) (hw : 0 < w)
    (hne : (1 - w * rho) ^ 2 ≠ 0) (hne1 : 1 - w * rho ≠ 0)
    (ecc : cc = π ^ 2 * Tt ^ 2 / (6 * gam)) (efw : fw = cc * rho ^ 3 / (1 - w * rho) ^ 2) :
    (1 - w * rho) * cc * (rho / (1 - w * rho)) ^ 3 = fw := by
  subst efw ecc
  field_simp

end DomainWallsAtThePokrovskyTalapov
